import Mathlib

/-!
# Pressure and chemical potential of Bose droplets stabilised by the Lee–Huang–Yang term

A dilute, zero-temperature mixture of two condensed Bose species of equal mass mm has scattering lengths a₁₁, a₂₂ > 0 and a₁₂ < 0. Let aa = √(a₁₁a₂₂) and dd = |a₁₂ + aa|, with a₁₂ + aa small and negative; hb is ħ. With the density ratio locked and the zero-point energy evaluated at a₁₂ = −aa, the energy density at total density nn is e = −AA·nn² + BB·nn^(5/2). The positive constants AA and BB measure the mean-field attraction and the Lee–Huang–Yang repulsion. The pressure is nn·de/dnn − e. At the zero-pressure density n₀, the chemical potential is −AA·n₀/3. For a₁₁ = a₂₂, AA = π·hb²·dd/mm and n₀ = 25π·dd²/(16384·aa⁵).

In the analogous droplet of magnetic dipoles, the Fourier transform of the dipolar potential involves the spherical Bessel functions j₁ and j₂ of x, the wave number times the interatomic distance.
-/

open Real

namespace PressureAndChemicalPotentialOfBose

/-- For the energy density e = −AA·nn² + BB·nn^(5/2) at positive density, the pressure nn·de/dnn − e equals −AA·nn² + (3/2)·BB·nn^(5/2). -/
theorem pressure_from_droplet_energy_density (nn AA BB : ℝ) (hnn : 0 < nn) (hAA : 0 < AA) (hBB : 0 < BB) :
    nn * deriv (fun nn ↦ (-AA) * nn ^ 2 + BB * (√nn) ^ 5) nn - ((-AA) * nn ^ 2 + BB * (√nn) ^ 5) = (-AA) * nn ^ 2 + 3 * BB * (√nn) ^ 5 / 2 := by
  have hder : HasDerivAt (fun nn ↦ (-AA) * nn ^ 2 + BB * (√nn) ^ 5) _ nn :=
    (((hasDerivAt_id' _).fun_pow 2).const_mul (-AA)).fun_add ((((hasDerivAt_id' _).sqrt (by positivity)).fun_pow 5).const_mul BB)
  rw [hder.deriv]
  grind

/-- Inserting the symmetric mixture's values AA = π·hb²·dd/mm and n₀ = 25π·dd²/(16384·aa⁵) into the bulk chemical potential −AA·n₀/3 gives −25π²·hb²·dd³/(49152·mm·aa⁵). -/
theorem symmetric_mixture_bulk_chemical_potential (aa dd hb mm : ℝ) (haa : 0 < aa) (hdd : 0 < dd) (hhb : 0 < hb) (hmm : 0 < mm) :
    (-(π * hb ^ 2 * dd / mm)) * (25 * π * dd ^ 2 / (16384 * aa ^ 5)) / 3 = (-25) * π ^ 2 * hb ^ 2 * dd ^ 3 / (49152 * mm * aa ^ 5) := by
  ring

/-- For x > 0, minus the derivative of j₁(x)/x = (sin x − x cos x)/x³ equals j₂(x)/x, where j₂(x) = (3/x³ − 1/x) sin x − 3 cos x/x². -/
theorem neg_deriv_spherical_bessel_j1_div_x_eq_j2_div_x (x : ℝ) (hx : 0 < x) :
    -deriv (fun x ↦ (sin x - x * cos x) / x ^ 3) x = ((3 / x ^ 3 - 1 / x) * sin x - 3 * cos x / x ^ 2) / x := by
  have hder : HasDerivAt (fun x ↦ (sin x - x * cos x) / x ^ 3) _ x :=
    ((hasDerivAt_id' _).sin.fun_sub ((hasDerivAt_id' _).fun_mul (hasDerivAt_id' _).cos)).fun_div ((hasDerivAt_id' _).fun_pow 3) (by positivity)
  rw [hder.deriv]
  field_simp
  ring

end PressureAndChemicalPotentialOfBose
